import Mathlib

/-!
# Charge balance and energy of a low-swing link fed by a switched-capacitor converter

An n:1 switched-capacitor converter feeds a low-swing link from a main supply at voltage Vh. Its k = n − 1 flying capacitors, each of capacitance Cx, alternate between series and parallel connection. Phases and wires settle fully, the low rail is constant within a cycle, and stray capacitance and switch-driving energy are neglected. At loaded rail voltage vload, the converter delivers the charge (k + 1)·Cx·(Vh − (k + 1)·vload)/k per cycle. The link takes W·vload, where W is the wire capacitance Cw times the mean number of rising transitions per cycle.

The variable y stands for the load correction δ = k·W/((k + 1)²·Cx), and Vl is the unloaded rail voltage Vh/(k + 1). With the main voltage fixed, the main supply pays Cw·Vl²/(1 + y) per rising transition. These charge and energy expressions are taken as given.
-/

open Real

namespace ChargeBalanceAndEnergyOfA

/-- For positive Vh, Cx, k and W, at the rail voltage vload = Vh/((k + 1)(1 + δ)) with δ = k·W/((k + 1)²·Cx), the charge the converter delivers per cycle equals the charge W·vload the link takes. -/
theorem loaded_rail_voltage_satisfies_charge_balance (Vh Cx k W vload : ℝ) (hVh : 0 < Vh) (hCx : 0 < Cx) (hk : 0 < k) (hW : 0 < W)
    (evload : vload = Vh / ((k + 1) * (1 + k * W / ((k + 1) ^ 2 * Cx)))) :
    (k + 1) * Cx * (Vh - (k + 1) * vload) / k = W * vload := by
  subst evload
  field_simp
  ring

/-- With positive Cw and unloaded rail voltage Vl held fixed, the energy per rising transition Cw·Vl²/(1 + y) has derivative −Cw·Vl² with respect to the load correction y at y = 0. -/
theorem energy_slope_at_zero_load_for_fixed_main_voltage (Cw Vl : ℝ) (hCw : 0 < Cw) (hVl : 0 < Vl) :
    deriv (fun y ↦ Cw * Vl ^ 2 / (1 + y)) 0 = (-Cw) * Vl ^ 2 := by
  have hder : HasDerivAt (fun y ↦ Cw * Vl ^ 2 / (1 + y)) _ 0 :=
    (hasDerivAt_const _ (Cw * Vl ^ 2)).fun_div ((hasDerivAt_id' _).const_add 1) (by positivity)
  rw [hder.deriv]
  ring

end ChargeBalanceAndEnergyOfA
